import Mathlib

/-!
# Steady streaming along a wall near a pulsating hemispherical or half-cylindrical bubble

A gas bubble on a rigid no-slip wall in an incompressible liquid pulsates with radius R₀ + ξ sin ωt and drives a steady flow. The amplitude ξ is small and the viscous layer thin. Boundary-layer theory, taken as given, yields the mean velocity just outside this layer, positive away from the bubble: u_L = −U₀/(4ω)·(3 dU₀/dr + 2U₀/r) for a hemisphere, and u_L = −3U₀(dU₀/dr)/(4ω) for a long half-cylinder. Here U₀ is the amplitude of the oscillating wall-parallel velocity outside the layer.

In the theorems, x is the distance r along the wall from the bubble's centre or axis, and w is the angular frequency ω. For the hemisphere, U₀ is UA = A/x², with A = ωξR₀². For the half-cylinder, U₀ is UB = B/x, with B = ωξR₀. Both x and w are positive, as are A and B.
-/

open Real

namespace SteadyStreamingAlongAWallNear

/-- For the hemispherical bubble, with oscillating velocity amplitude A/x², the expression for the steady velocity just outside the viscous layer equals A²/(w x⁵), that is, ωξ²R₀⁴/r⁵. -/
theorem hemisphere_streaming_velocity_inverse_fifth_power (x A w UA : ℝ) (hx : 0 < x) (hA : 0 < A) (hw : 0 < w) (eUA : UA = A / x ^ 2) :
    (-UA) / (4 * w) * (3 * deriv (fun x ↦ A / x ^ 2) x + 2 * UA / x) = A ^ 2 / (w * x ^ 5) := by
  subst eUA
  have hder : HasDerivAt (fun x ↦ A / x ^ 2) _ x :=
    (hasDerivAt_const _ A).fun_div ((hasDerivAt_id' _).fun_pow 2) (by positivity)
  rw [hder.deriv]
  field_simp
  ring

/-- For the half-cylindrical bubble, with oscillating velocity amplitude B/x, the plane-flow expression for the steady velocity just outside the viscous layer equals 3B²/(4w x³), that is, (3/4)ωξ²R₀²/r³. -/
theorem half_cylinder_streaming_velocity_inverse_cube (x B w UB : ℝ) (hx : 0 < x) (hB : 0 < B) (hw : 0 < w) (eUB : UB = B / x) :
    (-3) * UB * deriv (fun x ↦ B / x) x / (4 * w) = 3 * B ^ 2 / (4 * w * x ^ 3) := by
  subst eUB
  have hder : HasDerivAt (fun x ↦ B / x) _ x :=
    (hasDerivAt_const _ B).fun_div (hasDerivAt_id' _) (by positivity)
  rw [hder.deriv]
  ring

end SteadyStreamingAlongAWallNear
